import Mathlib

/-!
# Peak-field reduction by a lightly doped drain

An n-channel transistor operates in saturation with the excess drain voltage Vx = V_DS − V_Dsat > 0. The field rises along the channel with the characteristic length ll, peaks at the drain junction, and falls linearly in the depleted part of the drain. The drain has length dL, uniform donor density N and permittivity ε, and q is the elementary charge.

The peak field is taken to be much larger than the field at which saturation begins. Mobile charge in the depleted drain is neglected, and any neutral remainder of the drain is an equipotential at V_DS.

The dimensionless voltage parameter is v = ε·Vx/(q·N·ll²). The symbol amin stands for q·N_min/ε, the slope of the field's fall in the drain at the lowest donor density N_min for which the depleted part fits into the length dL.
-/

open Real

namespace PeakFieldReductionByALightly

/-- For v > 0, two expressions for the reduction factor, the peak field divided by its value for unlimited drain doping, are equal: (√(1 + 2v) − 1)/v and 2/(1 + √(1 + 2v)). -/
theorem reduction_factor_forms_eq (v : ℝ) (hv : 0 < v) :
    (√(1 + 2 * v) - 1) / v = 2 / (1 + √(1 + 2 * v)) := by
  grind

/-- If amin = Vx/(ll·dL + dL²/2), then the peak field at the lowest permitted doping, amin·dL, equals Vx/(ll + dL/2). -/
theorem peak_field_at_minimum_doping (ll Vx dL amin : ℝ) (hll : 0 < ll) (hVx : 0 < Vx) (hdL : 0 < dL)
    (eamin : amin = Vx / (ll * dL + dL ^ 2 / 2)) :
    amin * dL = Vx / (ll + dL / 2) := by
  subst eamin
  field_simp

end PeakFieldReductionByALightly
